import Mathlib

/-!
# Kinetic energy of a flipped spin in the Nagaoka ferromagnet

In the U = ∞ Hubbard model with nearest-neighbour hopping amplitude tt and zz neighbours per site, a trial state moves one electron of the fully polarised state from the Fermi level to the band bottom −zz·tt, reverses its spin and projects out double occupancy. In the Slater determinant of the remaining up electrons, dd is the uniform probability that a site is empty, and every site has the same set of real bond amplitudes gⱼ = ⟨c†ᵢ↑ cⱼ↑⟩. With sums over a site's neighbours j, the premises are that the determinant's energy per site is e = −tt·Σⱼ gⱼ and that, by Wick's theorem, the down electron's kinetic energy is K = −tt·Σⱼ (dd − gⱼ²/dd). For equal bonds, g1 is the common amplitude. For three neighbours, as on an eight-site cube, g1, g2, g3 are the three amplitudes. All variables in the theorems are assumed positive.
-/

open Real

namespace KineticEnergyOfAFlippedSpin

/-- When all bonds have amplitude g1, the down electron's kinetic energy −zz·tt·(dd² − g1²)/dd equals the band-bottom energy −zz·tt times dd·[1 − (e/(dd·zz·tt))²], where e = −zz·tt·g1. -/
theorem flipped_spin_kinetic_energy_equal_bonds (dd g1 tt zz : ℝ) (hdd : 0 < dd) (hg1 : 0 < g1) (htt : 0 < tt) (hzz : 0 < zz) :
    (-zz) * tt * (dd ^ 2 - g1 ^ 2) / dd = (-zz) * tt * dd * (1 - ((-zz) * tt * g1 / (dd * zz * tt)) ^ 2) := by
  field_simp

/-- For three bonds per site with amplitudes g1, g2, g3, the down electron's kinetic energy equals the equal-bond expression −3·tt·dd·[1 − (e/(3·dd·tt))²], with e = −tt·(g1 + g2 + g3), plus tt/dd times the sum of the squared deviations of the amplitudes from their mean. -/
theorem flipped_spin_kinetic_energy_three_bonds_eq_equal_bond_form_plus_spread (dd g1 g2 g3 tt : ℝ) (hdd : 0 < dd) (hg1 : 0 < g1) (hg2 : 0 < g2) (hg3 : 0 < g3)
    (htt : 0 < tt) :
    (-tt) * (3 * dd - (g1 ^ 2 + g2 ^ 2 + g3 ^ 2) / dd) = (-3) * tt * dd * (1 - ((-tt) * (g1 + g2 + g3) / (dd * 3 * tt)) ^ 2) + tt / dd * ((g1 - (g1 + g2 + g3) / 3) ^ 2 + (g2 - (g1 + g2 + g3) / 3) ^ 2 + (g3 - (g1 + g2 + g3) / 3) ^ 2) := by
  field_simp
  ring

end KineticEnergyOfAFlippedSpin
